import Mathlib

/-!
# Energy balance for the first misfit dislocations in a strained island

An island of fixed shape, base width Ls, biaxial modulus Ms and misfit es (compression positive) stores ks·Ms·es²·Ls³ when coherent. A crossed pair of dislocations with Burgers vector length bs is assumed to lower the misfit to es − bs/Ls at total line energy Ks·bs²·Ls·log(Ls/bs). Here ks and Ks are positive constants; surface and interface energies stay unchanged. A single dislocation relieves only one direction.

The island is modelled as a linearly elastic block on a rigid substrate, with square base, height h = rs·Ls and shear modulus Gs = C₄₄. Its in-plane normal strains at height z are −fᵢ + aᵢz/h, with base misfits f₁, f₂. Two modes, the half-sum and half-difference of the two directions, each have a misfit fa, relaxation amplitude aa and modulus Ns (Ms and 2·Gs respectively). The relaxed block stores ks·Ms·Ls³·(f₊² + ets·f₋²), where f± = (f₁ ± f₂)/2 and ets weights the difference mode.
-/

open Real

namespace EnergyBalanceForTheFirstMisfit

/-- The energy of the island with the dislocation pair minus that of the coherent island, that is, the change in elastic energy plus the line energy, equals ks·Ms·bs²·Ls times the bracket 1 + (Ks/(ks·Ms))·log(Ls/bs) − 2·es·Ls/bs. -/
theorem dislocation_pair_energy_difference_factored (Ms Ls bs es Ks ks : ℝ) (hMs : 0 < Ms) (hLs : 0 < Ls) (hbs : 0 < bs) (hes : 0 < es)
    (hKs : 0 < Ks) (hks : 0 < ks) :
    ks * Ms * Ls ^ 3 * ((es - bs / Ls) ^ 2 - es ^ 2) + Ks * bs ^ 2 * Ls * log (Ls / bs) = ks * Ms * bs ^ 2 * Ls * (1 + Ks / (ks * Ms) * log (Ls / bs) - 2 * es * Ls / bs) := by
  field_simp
  ring

/-- The energy of one mode per unit volume of the block equals Ns·fa²·(Gs + Ns·rs²)/(Gs + 4·Ns·rs²) plus a positive coefficient times the squared deviation of the relaxation amplitude aa from 6·Ns·rs²·fa/(Gs + 4·Ns·rs²). -/
theorem mode_energy_completed_square (Gs Ns rs fa aa : ℝ) (hGs : 0 < Gs) (hNs : 0 < Ns) (hrs : 0 < rs) :
    Ns * (fa ^ 2 - fa * aa + aa ^ 2 / 3) + Gs * aa ^ 2 / (12 * rs ^ 2) = Ns * fa ^ 2 * (Gs + Ns * rs ^ 2) / (Gs + 4 * Ns * rs ^ 2) + (Ns / 3 + Gs / (12 * rs ^ 2)) * (aa - 6 * Ns * rs ^ 2 * fa / (Gs + 4 * Ns * rs ^ 2)) ^ 2 := by
  field_simp
  ring

/-- The change in elastic energy caused by a single dislocation, in units of ks·Ms·Ls³, equals (1 + ets)/4 times the corresponding change for a crossed pair with the misfit es replaced by 2·es/(1 + ets). -/
theorem single_dislocation_elastic_change_as_rescaled_pair (Ls bs es ets : ℝ) (hLs : 0 < Ls) (hbs : 0 < bs) (hes : 0 < es) (hets : 0 < ets) :
    (es - bs / (2 * Ls)) ^ 2 + ets * (bs / (2 * Ls)) ^ 2 - es ^ 2 = (1 + ets) / 4 * ((2 * es / (1 + ets) - bs / Ls) ^ 2 - (2 * es / (1 + ets)) ^ 2) := by
  field_simp
  ring

end EnergyBalanceForTheFirstMisfit
